import Mathlib

/-!
# Stored charge and carrier profile in a p-i-n diode

The intrinsic layer of a forward-biased p-i-n diode extends from x = −d (p⁺ side) to x = d (n⁺ side). Electron and hole densities are equal and far above doping, and lifetime and mobilities are constant. The p⁺ side passes no electrons, the n⁺ side no holes.

At time t the current is i0 + i1·cos(w·t), with angular frequency w; Qt is the stored hole charge and tq the carrier lifetime.

m1 and m2 are the electron and hole mobilities, q the elementary charge, v the thermal voltage k_BT/q, dens the density of either carrier, slope its x-derivative, and Ef the electric field. jn and jp are the electron and hole current densities, J is the steady total current density, Das the ambipolar diffusion coefficient, ls the ambipolar diffusion length (lifetime ls²/Das), and bs = (m1 − m2)/(m1 + m2).
-/

open Real

namespace StoredChargeAndCarrierProfileIn

/-- The stored charge Qt, with its steady part and its oscillating part, changes at a rate equal to the total current minus the recombination term Qt/tq. -/
theorem stored_charge_satisfies_charge_balance (t w i0 i1 tq Qt : ℝ) (ht : 0 < t) (hw : 0 < w) (hi0 : 0 < i0) (hi1 : 0 < i1)
    (htq : 0 < tq)
    (eQt : Qt = i0 * tq + i1 * tq * (cos (w * t) + w * tq * sin (w * t)) / (1 + w ^ 2 * tq ^ 2)) :
    deriv (fun t ↦ i0 * tq + i1 * tq * (cos (w * t) + w * tq * sin (w * t)) / (1 + w ^ 2 * tq ^ 2)) t = i0 + i1 * cos (w * t) - Qt / tq := by
  subst eQt
  have hder : HasDerivAt (fun t ↦ i0 * tq + i1 * tq * (cos (w * t) + w * tq * sin (w * t)) / (1 + w ^ 2 * tq ^ 2)) _ t :=
    (((((hasDerivAt_id' _).const_mul w).cos.fun_add (((hasDerivAt_id' _).const_mul w).sin.const_mul (w * tq))).const_mul (i1 * tq)).div_const (1 + w ^ 2 * tq ^ 2)).const_add (i0 * tq)
  rw [hder.deriv]
  field_simp
  ring

/-- The electron current density is the fraction m1/(m1 + m2) of the total current density plus an ambipolar diffusion term q·Das·slope. The electric field does not appear explicitly in this form. -/
theorem electron_current_eq_mobility_share_add_ambipolar_diffusion (m1 m2 v q dens slope Ef Das jn jp : ℝ) (hm1 : 0 < m1) (hm2 : 0 < m2) (hv : 0 < v)
    (hq : 0 < q) (hdens : 0 < dens) (hslope : 0 < slope) (hEf : 0 < Ef)
    (eDas : Das = 2 * v * m1 * m2 / (m1 + m2)) (ejn : jn = q * m1 * (dens * Ef + v * slope))
    (ejp : jp = q * m2 * (dens * Ef - v * slope)) :
    jn = m1 / (m1 + m2) * (jn + jp) + q * Das * slope := by
  subst ejp ejn eDas
  field_simp
  ring

/-- The steady carrier density profile, written with hyperbolic functions of x/ls, has the slope (1 − bs)·J/(2·q·Das) at the n⁺ edge x = d. -/
theorem density_profile_slope_at_n_side (m1 m2 v q ls d J Das bs : ℝ) (hm1 : 0 < m1) (hm2 : 0 < m2) (hv : 0 < v) (hq : 0 < q)
    (hls : 0 < ls) (hd : 0 < d) (hJ : 0 < J) (eDas : Das = 2 * v * m1 * m2 / (m1 + m2))
    (ebs : bs = (m1 - m2) / (m1 + m2)) :
    deriv (fun x ↦ J * (ls ^ 2 / (2 * v * m1 * m2 / (m1 + m2))) / (2 * q * ls) * (cosh (x / ls) / sinh (d / ls) - (m1 - m2) / (m1 + m2) * sinh (x / ls) / cosh (d / ls))) d = (1 - bs) * J / (2 * q * Das) := by
  subst ebs eDas
  have hder : HasDerivAt (fun x ↦ J * (ls ^ 2 / (2 * v * m1 * m2 / (m1 + m2))) / (2 * q * ls) * (cosh (x / ls) / sinh (d / ls) - (m1 - m2) / (m1 + m2) * sinh (x / ls) / cosh (d / ls))) _ d :=
    ((((hasDerivAt_id' _).div_const ls).cosh.div_const (sinh (d / ls))).fun_sub ((((hasDerivAt_id' _).div_const ls).sinh.const_mul ((m1 - m2) / (m1 + m2))).div_const (cosh (d / ls)))).const_mul (J * (ls ^ 2 / (2 * v * m1 * m2 / (m1 + m2))) / (2 * q * ls))
  rw [hder.deriv]
  field_simp

end StoredChargeAndCarrierProfileIn
